import Mathlib

/-!
# Mean overlay variance of chain and star alignment schemes

In a process with w patterned layers, each layer after the first is aligned to one earlier layer. The alignment errors are independent and have equal variance s². Overlay variance is the variance of the relative position of two layers, and its mean runs over all pairs. In a chain each layer is aligned to the one before it, in a star to the first.

The layers and their alignment links form a tree, and y is a positive eigenvalue of its Laplacian matrix. The sum of the reciprocals of these eigenvalues is bounded from below with the auxiliary function g(y) = 1/y − (1 − bb) − bb·y + (1 + bb)·log y, where bb is a positive coefficient and log the natural logarithm. The coefficient bw is the value of bb that makes g(w) = 0.
-/

open Real

namespace MeanOverlayVarianceOfChainAnd

/-- For positive y and bb, the derivative of the auxiliary function g with respect to y is −(y − 1)(bb·y − 1)/y². -/
theorem deriv_auxiliary_function (y bb : ℝ) (hy : 0 < y) (hbb : 0 < bb) :
    deriv (fun y ↦ 1 / y - (1 - bb) - bb * y + (1 + bb) * log y) y = (-(y - 1)) * (bb * y - 1) / y ^ 2 := by
  have hder : HasDerivAt (fun y ↦ 1 / y - (1 - bb) - bb * y + (1 + bb) * log y) _ y :=
    ((((hasDerivAt_const _ 1).fun_div (hasDerivAt_id' _) (by positivity)).sub_const (1 - bb)).fun_sub ((hasDerivAt_id' _).const_mul bb)).fun_add (((hasDerivAt_id' _).log (by positivity)).const_mul (1 + bb))
  rw [hder.deriv]
  field_simp
  ring

/-- With the coefficient bw, the expression for the lower bound on the sum of reciprocal eigenvalues equals w − 2 + 1/w, the value of that sum for the star. -/
theorem reciprocal_eigenvalue_bound_eq_star_value (w bw : ℝ) (hw : 0 < w) (hne : w - 1 - log w ≠ 0)
    (ebw : bw = (log w - 1 + 1 / w) / (w - 1 - log w)) :
    (1 - bw) * (w - 1) + 2 * bw * (w - 1) - (1 + bw) * log w = w - 2 + 1 / w := by
  subst ebw
  field_simp
  ring

/-- In units of s², the mean overlay variance (w + 1)/3 of the chain exceeds the mean 2(w − 1)/w of the star by (w − 2)(w − 3)/(3w). -/
theorem chain_sub_star_mean_overlay_variance (w : ℝ) (hw : 0 < w) :
    (w + 1) / 3 - 2 * (w - 1) / w = (w - 2) * (w - 3) / (3 * w) := by
  field_simp
  ring

end MeanOverlayVarianceOfChainAnd
